import Mathlib

/-!
# Sums of squares in the three-level staggered nested design

Gate-stack thickness is measured on a lots (in the theorems, a is a positive real). Each lot supplies readings x1, x2 from two sites on one wafer and x3 from a second wafer. Each reading is a common mean plus uncorrelated, zero-mean lot, wafer and site effects, with one variance per level. Means are averages over readings.

With N readings and b wafers, the wafer variance enters the expected wafer mean square with coefficient (N−S₁)/(b−a). Here S₁ = Σᵢ(Σⱼnᵢⱼ²)/nᵢ, where nᵢⱼ counts the readings on wafer j of lot i and nᵢ those in lot i.

Within a lot, u = (x1+x2+x3)/√3 and v = (x1+x2−2·x3)/√6 have covariance κ. With ū the average of u over lots, u−ū has covariance κ(1−1/a) with the same lot's v and −κ/a with another lot's v. The theorems are algebraic steps in this analysis.
-/

open Real

namespace SumsOfSquaresInTheThree

/-- The squared deviations of the two readings on the first wafer from their mean, which make up the lot's contribution to the site sum of squares, add to the square of (x1 − x2)/√2. -/
theorem site_sum_of_squares_eq_squared_contrast (x1 x2 : ℝ) :
    (x1 - (x1 + x2) / 2) ^ 2 + (x2 - (x1 + x2) / 2) ^ 2 = ((x1 - x2) / √2) ^ 2 := by
  field_simp
  rw [Real.sq_sqrt (by positivity)]
  ring

/-- The squared deviations of the two wafer means from the lot mean, weighted by their reading counts 2 and 1, add to the square of v = (x1 + x2 − 2·x3)/√6. -/
theorem wafer_sum_of_squares_eq_squared_contrast (x1 x2 x3 : ℝ) :
    2 * ((x1 + x2) / 2 - (x1 + x2 + x3) / 3) ^ 2 + (x3 - (x1 + x2 + x3) / 3) ^ 2 = ((x1 + x2 - 2 * x3) / √6) ^ 2 := by
  field_simp
  rw [Real.sq_sqrt (by positivity)]
  ring

/-- With the counts that hold when one reading of a two-site wafer is lost, N = 3a − 1, S₁ = 5(a − 1)/3 + 1 and b − a = a, the coefficient (N − S₁)/(b − a) equals (4a − 1)/(3a). -/
theorem wafer_variance_coefficient_with_one_lost_reading (a : ℝ) (ha : 0 < a) :
    (3 * a - 1 - (5 * (a - 1) / 3 + 1)) / a = (4 * a - 1) / (3 * a) := by
  ring

/-- In units of κ², the squared covariances of u − ū with v, one term (1 − 1/a)² and a − 1 terms 1/a² for each of the a lots, total a − 1. -/
theorem squared_covariance_factors_sum_to_lots_minus_one (a : ℝ) (ha : 0 < a) :
    a * ((1 - 1 / a) ^ 2 + (a - 1) / a ^ 2) = a - 1 := by
  field_simp
  ring

end SumsOfSquaresInTheThree
